import Mathlib

/-!
# Steady capture and emission currents of a model Au centre in illuminated Si

A model Au centre in illuminated Si has charge states +, 0, −. Edges 1 (+→0) and 3 (0→−) are electron captures, edges 2 (0→+) and 4 (−→0) hole captures, with capture coefficients y1, y2, y3, y4 numbered by edge. The electron and hole densities xn, xp are fixed; q2 is the squared intrinsic density. Local detailed balance with Boltzmann bands gives the reverse (emission) rates y1·xd, y2·q2/xd, y3·xa, y4·q2/xa, where xd and xa are the electron densities for a Fermi level at the donor and acceptor level. All these quantities are positive.

The donor level (+/0) fills with electrons at total rate uds and empties at vds; for the acceptor level (0/−) the rates are uas and vas. The steady probabilities of +, 0, − are taken as vds·vas/Z, uds·vas/Z, uds·uas/Z, with Z the sum of the numerators. Net current means capture flux minus emission flux.
-/

open Real

namespace SteadyCaptureAndEmissionCurrentsOf

/-- With the given probabilities, Z times the net electron capture current at the donor level (edge 1) equals y1·y2·vas·(xn·xp − q2). -/
theorem donor_net_electron_capture (y1 y2 y3 y4 xn xp xd xa q2 uds vas vds : ℝ) (hy1 : 0 < y1) (hy2 : 0 < y2) (hy3 : 0 < y3)
    (hy4 : 0 < y4) (hxn : 0 < xn) (hxp : 0 < xp) (hxd : 0 < xd) (hxa : 0 < xa) (hq2 : 0 < q2)
    (euds : uds = y1 * xn + y2 * q2 / xd) (evas : vas = y3 * xa + y4 * xp)
    (evds : vds = y1 * xd + y2 * xp) :
    y1 * xn * vds * vas - y1 * xd * uds * vas = y1 * y2 * vas * (xn * xp - q2) := by
  subst evds evas euds
  field_simp
  ring

/-- With the given probabilities, Z times the net hole capture current at the donor level (edge 2) equals y1·y2·vas·(xn·xp − q2), the same expression as for edge 1. -/
theorem donor_net_hole_capture (y1 y2 y3 y4 xn xp xd xa q2 uds vas vds : ℝ) (hy1 : 0 < y1) (hy2 : 0 < y2) (hy3 : 0 < y3)
    (hy4 : 0 < y4) (hxn : 0 < xn) (hxp : 0 < xp) (hxd : 0 < xd) (hxa : 0 < xa) (hq2 : 0 < q2)
    (euds : uds = y1 * xn + y2 * q2 / xd) (evas : vas = y3 * xa + y4 * xp)
    (evds : vds = y1 * xd + y2 * xp) :
    y2 * xp * uds * vas - y2 * (q2 / xd) * vds * vas = y1 * y2 * vas * (xn * xp - q2) := by
  subst evds evas euds
  field_simp
  ring

/-- With the given probabilities, Z times the net electron capture current at the acceptor level (edge 3) equals y3·y4·uds·(xn·xp − q2). -/
theorem acceptor_net_electron_capture (y1 y2 y3 y4 xn xp xd xa q2 uas uds vas : ℝ) (hy1 : 0 < y1) (hy2 : 0 < y2) (hy3 : 0 < y3)
    (hy4 : 0 < y4) (hxn : 0 < xn) (hxp : 0 < xp) (hxd : 0 < xd) (hxa : 0 < xa) (hq2 : 0 < q2)
    (euas : uas = y3 * xn + y4 * q2 / xa) (euds : uds = y1 * xn + y2 * q2 / xd)
    (evas : vas = y3 * xa + y4 * xp) :
    y3 * xn * uds * vas - y3 * xa * uds * uas = y3 * y4 * uds * (xn * xp - q2) := by
  subst evas euds euas
  field_simp
  ring

/-- With the given probabilities, Z times the net hole capture current at the acceptor level (edge 4) equals y3·y4·uds·(xn·xp − q2), the same expression as for edge 3. -/
theorem acceptor_net_hole_capture (y1 y2 y3 y4 xn xp xd xa q2 uas uds vas : ℝ) (hy1 : 0 < y1) (hy2 : 0 < y2) (hy3 : 0 < y3)
    (hy4 : 0 < y4) (hxn : 0 < xn) (hxp : 0 < xp) (hxd : 0 < xd) (hxa : 0 < xa) (hq2 : 0 < q2)
    (euas : uas = y3 * xn + y4 * q2 / xa) (euds : uds = y1 * xn + y2 * q2 / xd)
    (evas : vas = y3 * xa + y4 * xp) :
    y4 * xp * uds * uas - y4 * (q2 / xa) * uds * vas = y3 * y4 * uds * (xn * xp - q2) := by
  subst evas euds euas
  field_simp
  ring

end SteadyCaptureAndEmissionCurrentsOf
